import Mathlib

/-!
# Column triples and double-error syndromes of a three-check symbol code

A memory word is spread over chips, each supplying one symbol with q possible values, where q is a power of two and the symbols form a finite field. A linear code with three check symbols has one column per chip: (1, t, t²) for each field element t, and the two extra columns (0, 1, 0) and (0, 0, 1). The syndrome is the sum of the columns of the failed chips, each multiplied by its error value. For two failed chips, x and y are their labels t, and u and v are the respective error values. In the theorems q, x, y, u and v are positive real numbers, so the syndrome identity is the real-number counterpart of the one in the field.
-/

open Real

namespace ColumnTriplesAndDoubleErrorSyndromes

/-- The numbers of column triples with no extra column, with exactly one and with both add up to q(q + 1)(q + 2)/6, the number of triples among q + 2 columns. -/
theorem column_triple_count_eq_sum_over_cases (q : ℝ) (hq : 0 < q) :
    q * (q - 1) * (q - 2) / 6 + q * (q - 1) + q = q * (q + 1) * (q + 2) / 6 := by
  ring

/-- For the syndrome expressions of two errors u and v at labels x and y, the product of the first and third entries minus the square of the second equals uv(x − y)². -/
theorem double_error_syndrome_identity (x y u v : ℝ) (hx : 0 < x) (hy : 0 < y) (hu : 0 < u) (hv : 0 < v) :
    (u + v) * (u * x ^ 2 + v * y ^ 2) - (u * x + v * y) ^ 2 = u * v * (x - y) ^ 2 := by
  ring

end ColumnTriplesAndDoubleErrorSyndromes
